import Mathlib

/-!
# Closure of a trench by a growing film: walls, floor and growth profiles

A film grows along its normal on the walls and flat floor of a symmetric trench of depth L; z is depth below the mouth, n the continuous cycle number. For gentle slopes the gap is approximately width − 2·growth·n, vanishing at the closure number width/(2·growth).

The initial full width runs linearly from wt (mouth) to wb (bottom); a is the taper angle's tangent. Linear growth per cycle runs from gt to gb, with local value gl and kap = (gt−gb)/L. The gap's tip lies at depth ztip, the floor at zfl.

In a plasma deposition model, radical flux decays as exp(−z/ell); tt is exposure time, ta the conversion time at the mouth, conv the converted precursor fraction, D0 = tt/ta the mouth dose, Dz the local dose, gcur the local growth per cycle. g0 is the saturated (or uniform) growth per cycle.
-/

open Real

namespace ClosureOfATrenchByA

/-- For straight walls of slope a and uniform growth per cycle g0, the gap W = wt − 2·a·z − 2·g0·n·√(1 + a²) satisfies the equation of motion ∂W/∂n = −2·g0·√(1 + (∂W/∂z)²/4). -/
theorem straight_walls_solve_gap_equation (z n wt g0 a : ℝ) (hz : 0 < z) (hn : 0 < n) (hwt : 0 < wt) (hg0 : 0 < g0) (ha : 0 < a) :
    deriv (fun n ↦ wt - 2 * a * z - 2 * g0 * n * √(1 + a ^ 2)) n = (-2) * g0 * √(1 + (deriv (fun z ↦ wt - 2 * a * z - 2 * g0 * n * √(1 + a ^ 2)) z) ^ 2 / 4) := by
  have hder1 : HasDerivAt (fun n ↦ wt - 2 * a * z - 2 * g0 * n * √(1 + a ^ 2)) _ n :=
    (((hasDerivAt_id' _).const_mul (2 * g0)).mul_const (√(1 + a ^ 2))).const_sub (wt - 2 * a * z)
  have hder2 : HasDerivAt (fun z ↦ wt - 2 * a * z - 2 * g0 * n * √(1 + a ^ 2)) _ z :=
    (((hasDerivAt_id' _).const_mul (2 * a)).const_sub wt).sub_const (2 * g0 * n * √(1 + a ^ 2))
  rw [hder1.deriv, hder2.deriv]
  ring

/-- When width and growth per cycle are both linear in depth, the derivative of the closure number with respect to z is (wb·gt − wt·gb)/(2·L·gl²). -/
theorem closure_number_depth_derivative_for_linear_profiles (z wt wb gt gb L gl : ℝ) (hz : 0 < z) (hwt : 0 < wt) (hwb : 0 < wb) (hgt : 0 < gt)
    (hgb : 0 < gb) (hL : 0 < L) (hne : 2 * (gt + (gb - gt) * z / L) ≠ 0)
    (hne1 : 2 * L * gl ^ 2 ≠ 0) (egl : gl = gt + (gb - gt) * z / L) :
    deriv (fun z ↦ (wt + (wb - wt) * z / L) / (2 * (gt + (gb - gt) * z / L))) z = (wb * gt - wt * gb) / (2 * L * gl ^ 2) := by
  subst egl
  have hder : HasDerivAt (fun z ↦ (wt + (wb - wt) * z / L) / (2 * (gt + (gb - gt) * z / L))) _ z :=
    ((((hasDerivAt_id' _).const_mul (wb - wt)).div_const L).const_add wt).fun_div (((((hasDerivAt_id' _).const_mul (gb - gt)).div_const L).const_add gt).const_mul 2) hne
  rw [hder.deriv]
  field_simp
  ring

/-- The wall slope (wt − wb)/(2L) minus the threshold slope wt·(1 − gb/gt)/(2L) equals wt/(2L) times the difference between the growth ratio gb/gt and the width ratio wb/wt. -/
theorem taper_margin_in_terms_of_end_point_ratios (wt wb gt gb L : ℝ) (hwt : 0 < wt) (hwb : 0 < wb) (hgt : 0 < gt) (hgb : 0 < gb)
    (hL : 0 < L) :
    (wt - wb) / (2 * L) - wt * (1 - gb / gt) / (2 * L) = wt * (gb / gt - wb / wt) / (2 * L) := by
  field_simp
  ring

/-- For linear width and growth, the closure number at the depth ztip = L·(wt − 2·gt·n)/(wt − wb − 2·(gt − gb)·n) equals n, provided the denominators are nonzero. -/
theorem closure_number_at_tip_equals_cycle_number (n wt wb gt gb L ztip : ℝ) (hn : 0 < n) (hwt : 0 < wt) (hwb : 0 < wb) (hgt : 0 < gt)
    (hgb : 0 < gb) (hL : 0 < L) (hne : wt - wb - 2 * (gt - gb) * n ≠ 0)
    (hne1 : 2 * (gt + (gb - gt) * ztip / L) ≠ 0)
    (eztip : ztip = L * (wt - 2 * gt * n) / (wt - wb - 2 * (gt - gb) * n)) :
    (wt + (wb - wt) * ztip / L) / (2 * (gt + (gb - gt) * ztip / L)) = n := by
  subst eztip
  grind

/-- For linear width and growth, the gap width − 2·growth·n at the mouth's closure number n = wt/(2·gt) equals (wb − wt·gb/gt)·z/L. -/
theorem gap_when_walls_meet_at_mouth (z wt wb gt gb L : ℝ) (hz : 0 < z) (hwt : 0 < wt) (hwb : 0 < wb) (hgt : 0 < gt)
    (hgb : 0 < gb) (hL : 0 < L) :
    wt + (wb - wt) * z / L - 2 * (gt + (gb - gt) * z / L) * (wt / (2 * gt)) = (wb - wt * gb / gt) * z / L := by
  field_simp
  ring

/-- For linear growth with kap ≠ 0, the floor depth zfl = L − gb·(exp(kap·n) − 1)/kap has a derivative with respect to n equal to minus the growth per cycle at depth zfl. -/
theorem exponential_floor_depth_solves_floor_equation (n gt gb L kap zfl : ℝ) (hn : 0 < n) (hgt : 0 < gt) (hgb : 0 < gb) (hL : 0 < L)
    (hne : kap ≠ 0) (hne1 : (gt - gb) / L ≠ 0) (ekap : kap = (gt - gb) / L)
    (ezfl : zfl = L - gb * (exp (kap * n) - 1) / kap) :
    deriv (fun n ↦ L - gb * (exp ((gt - gb) / L * n) - 1) / ((gt - gb) / L)) n = -(gt + (gb - gt) * zfl / L) := by
  subst ezfl ekap
  have hder : HasDerivAt (fun n ↦ L - gb * (exp ((gt - gb) / L * n) - 1) / ((gt - gb) / L)) _ n :=
    (((((hasDerivAt_id' _).const_mul ((gt - gb) / L)).exp.sub_const 1).const_mul gb).div_const ((gt - gb) / L)).const_sub L
  rw [hder.deriv]
  grind

/-- At n = 0, the exponential expression for the floor depth equals the trench depth L. -/
theorem floor_starts_at_trench_bottom (gt gb L : ℝ) (hgt : 0 < gt) (hgb : 0 < gb) (hL : 0 < L) (hne : (gt - gb) / L ≠ 0) :
    L - gb * (exp ((gt - gb) / L * 0) - 1) / ((gt - gb) / L) = L := by
  norm_num

/-- The converted fraction conv = 1 − exp(−tt·exp(−z/ell)/ta) satisfies the rate equation d(conv)/d(tt) = (1 − conv)·exp(−z/ell)/ta. -/
theorem converted_fraction_solves_rate_equation (z ell tt ta conv : ℝ) (hz : 0 < z) (hell : 0 < ell) (htt : 0 < tt) (hta : 0 < ta)
    (econv : conv = 1 - exp ((-tt) * exp ((-z) / ell) / ta)) :
    deriv (fun tt ↦ 1 - exp ((-tt) * exp ((-z) / ell) / ta)) tt = (1 - conv) * exp ((-z) / ell) / ta := by
  subst econv
  have hder : HasDerivAt (fun tt ↦ 1 - exp ((-tt) * exp ((-z) / ell) / ta)) _ tt :=
    (((hasDerivAt_id' _).fun_neg.mul_const (exp ((-z) / ell))).div_const ta).exp.const_sub 1
  rw [hder.deriv]
  ring

/-- For the growth profile gcur = g0·(1 − exp(−Dz)) with dose Dz = D0·exp(−z/ell), the fractional loss of growth per unit depth, −(d gcur/dz)/gcur, equals Dz/(ell·(exp(Dz) − 1)). -/
theorem fractional_growth_loss_per_depth (z g0 D0 ell Dz gcur : ℝ) (hz : 0 < z) (hg0 : 0 < g0) (hD0 : 0 < D0) (hell : 0 < ell)
    (hne : gcur ≠ 0) (hne1 : ell * (exp Dz - 1) ≠ 0) (eDz : Dz = D0 * exp ((-z) / ell))
    (egcur : gcur = g0 * (1 - exp (-Dz))) :
    (-deriv (fun z ↦ g0 * (1 - exp (-(D0 * exp ((-z) / ell))))) z) / gcur = Dz / (ell * (exp Dz - 1)) := by
  subst egcur eDz
  have hder : HasDerivAt (fun z ↦ g0 * (1 - exp (-(D0 * exp ((-z) / ell))))) _ z :=
    ((((hasDerivAt_id' _).fun_neg.div_const ell).exp.const_mul D0).fun_neg.exp.const_sub 1).const_mul g0
  rw [hder.deriv]
  simp only [Real.exp_add, Real.exp_sub, Real.exp_neg]
  field_simp

/-- For the growth profile gcur = g0·(1 − exp(−Dz)) with Dz = D0·exp(−z/ell), the logarithmic derivative with respect to the mouth dose at fixed depth, D0·(∂gcur/∂D0)/gcur, equals Dz/(exp(Dz) − 1). -/
theorem logarithmic_sensitivity_of_growth_to_dose (z g0 D0 ell Dz gcur : ℝ) (hz : 0 < z) (hg0 : 0 < g0) (hD0 : 0 < D0) (hell : 0 < ell)
    (hne : gcur ≠ 0) (hne1 : exp Dz - 1 ≠ 0) (eDz : Dz = D0 * exp ((-z) / ell))
    (egcur : gcur = g0 * (1 - exp (-Dz))) :
    D0 * deriv (fun D0 ↦ g0 * (1 - exp (-(D0 * exp ((-z) / ell))))) D0 / gcur = Dz / (exp Dz - 1) := by
  subst egcur eDz
  have hder : HasDerivAt (fun D0 ↦ g0 * (1 - exp (-(D0 * exp ((-z) / ell))))) _ D0 :=
    (((hasDerivAt_id' _).mul_const (exp ((-z) / ell))).fun_neg.exp.const_sub 1).const_mul g0
  rw [hder.deriv]
  simp only [Real.exp_add, Real.exp_sub, Real.exp_neg]
  field_simp

end ClosureOfATrenchByA
